import Mathlib

/-!
# Spreading of gallium adatoms from a droplet before capture by nitrogen

A gallium adatom released from a droplet on a nitride surface hops between lattice sites until reactive nitrogen binds it permanently. Adatoms are dilute and do not desorb. G is the hop rate in each direction, w the capture rate on every site, and b the lattice spacing. A straight droplet edge acts as a mirror, so the distance from it is that of a free walk on a line. Conditioning on the next event, the mean square displacement S at capture obeys S = 2G/(2G + w)·(b² + S). For a point source on a square lattice, the mean square displacement along x obeys (4G + w)S = 2G(b² + S) + 2GS. On the line, the mean time tₘ spent at site m ≠ 0 obeys (2G + w)tₘ = G(tₘ₋₁ + tₘ₊₁); q is the ratio per site in the trial profile tₘ = t₀q^|m|.
-/

open Real

namespace SpreadingOfGalliumAdatomsFromA

/-- For the walk on a line, S = 2Gb²/w satisfies the next-event equation S = 2G/(2G + w)·(b² + S) for the mean square displacement at capture. -/
theorem mean_square_displacement_solves_line_next_event_equation (G w b : ℝ) (hG : 0 < G) (hw : 0 < w) (hb : 0 < b) :
    2 * G / (2 * G + w) * (b ^ 2 + 2 * G * b ^ 2 / w) = 2 * G * b ^ 2 / w := by
  field_simp
  ring

/-- With capture rate w = G(1 − q)²/q, the total rate 2G + w of hopping away or being captured equals G(q + 1/q). This is the balance at a site m ≠ 0 for the profile tₘ = t₀q^|m|, divided by tₘ. -/
theorem geometric_profile_balances_hops_and_capture (G q : ℝ) (hG : 0 < G) (hq : 0 < q) :
    2 * G + G * (1 - q) ^ 2 / q = G * (q + 1 / q) := by
  field_simp
  ring

/-- On the square lattice with hop rate G in each of four directions, the same value S = 2Gb²/w satisfies the next-event equation S = (2G(b² + S) + 2GS)/(4G + w) for the mean square displacement along x at capture. -/
theorem mean_square_displacement_solves_square_lattice_next_event_equation (G w b : ℝ) (hG : 0 < G) (hw : 0 < w) (hb : 0 < b) :
    (2 * G * (b ^ 2 + 2 * G * b ^ 2 / w) + 2 * G * (2 * G * b ^ 2 / w)) / (4 * G + w) = 2 * G * b ^ 2 / w := by
  field_simp
  ring

end SpreadingOfGalliumAdatomsFromA
